import Mathlib

/-!
# H/NH₂ ligand exchange on Ga-polar GaN: response of the amide coverage and hydrogen balance of the gas

On ideal Ga-polar c-plane GaN, electron counting puts an H or NH₂ (amide) ligand on 3/4 of the surface Ga atoms. The ligands mix ideally and equilibrate with an ideal gas through Ga–H + NH₃ ⇌ Ga–NH₂ + H₂.

Ts is the absolute temperature and rs the pressure ratio p(NH₃)/p(H₂). hs is Δh/k_B and ss is Δs/k_B, with temperature-independent standard enthalpy Δh and entropy Δs per exchange. zs = rs·exp(ss − hs/Ts) is the equilibrium constant times rs. The isotherm ths = (3/4)·zs/(1+zs), taken as given, is the amide coverage per surface Ga atom; the H coverage is 3/4 − ths.

The feed contains ev moles of H₂ per mole of NH₃. A fraction av of the ammonia decomposes by 2NH₃ → N₂ + 3H₂ before reaching the surface.
-/

open Real

namespace HNhLigandExchangeOnGa

/-- At fixed temperature, rs times the derivative of the amide coverage with respect to rs, which is its response to ln rs, equals 4/3 times the product of the amide and H coverages. -/
theorem amide_coverage_response_to_log_pressure_ratio (rs Ts hs ss zs ths : ℝ) (hrs : 0 < rs) (hTs : 0 < Ts)
    (ezs : zs = rs * exp (ss - hs / Ts)) (eths : ths = 3 / 4 * zs / (1 + zs)) :
    rs * deriv (fun rs ↦ 3 / 4 * (rs * exp (ss - hs / Ts)) / (1 + rs * exp (ss - hs / Ts))) rs = 4 / 3 * ths * (3 / 4 - ths) := by
  subst eths ezs
  have hder : HasDerivAt (fun rs ↦ 3 / 4 * (rs * exp (ss - hs / Ts)) / (1 + rs * exp (ss - hs / Ts))) _ rs :=
    (((hasDerivAt_id' _).mul_const (exp (ss - hs / Ts))).const_mul (3 / 4)).fun_div (((hasDerivAt_id' _).mul_const (exp (ss - hs / Ts))).const_add 1) (by positivity)
  rw [hder.deriv]
  field_simp

/-- At fixed pressure ratio, the derivative of the amide coverage with respect to temperature equals 4/3 times the product of the amide and H coverages, multiplied by hs/Ts². -/
theorem amide_coverage_temperature_derivative (rs Ts hs ss zs ths : ℝ) (hrs : 0 < rs) (hTs : 0 < Ts)
    (ezs : zs = rs * exp (ss - hs / Ts)) (eths : ths = 3 / 4 * zs / (1 + zs)) :
    deriv (fun Ts ↦ 3 / 4 * (rs * exp (ss - hs / Ts)) / (1 + rs * exp (ss - hs / Ts))) Ts = 4 / 3 * ths * (3 / 4 - ths) * hs / Ts ^ 2 := by
  subst eths ezs
  have hder : HasDerivAt (fun Ts ↦ 3 / 4 * (rs * exp (ss - hs / Ts)) / (1 + rs * exp (ss - hs / Ts))) _ Ts :=
    (((((hasDerivAt_const _ hs).fun_div (hasDerivAt_id' _) (by positivity)).const_sub ss).exp.const_mul rs).const_mul (3 / 4)).fun_div (((((hasDerivAt_const _ hs).fun_div (hasDerivAt_id' _) (by positivity)).const_sub ss).exp.const_mul rs).const_add 1) (by positivity)
  rw [hder.deriv]
  field_simp
  ring

/-- Per mole of ammonia fed, the 1 − av moles of NH₃ and ev + 3·av/2 moles of H₂ present after partial decomposition contain 3 + 2·ev moles of hydrogen atoms, the same amount as the feed. -/
theorem hydrogen_atom_balance_of_ammonia_decomposition (av ev : ℝ) (hav : 0 < av) (hev : 0 < ev) :
    3 * (1 - av) + 2 * (ev + 3 * av / 2) = 3 + 2 * ev := by
  ring

end HNhLigandExchangeOnGa
